import Mathlib

/-!
# Ion drift in a time-varying electric field across a magnetic field

A uniform, collisionless plasma lies in a steady, uniform magnetic field of flux density Bs along z. A uniform electric field E(t) points along x. The ions have positive charge q, mass m and non-relativistic speeds, and the magnetic field of the plasma current is neglected. Their mean velocity (uₓ, u_y) then obeys

duₓ/dt = (Om/Bs)·E + Om·u_y,
du_y/dt = −Om·uₓ,

where Om = q·Bs/m is the angular cyclotron frequency and t is the time.

Two forms of the field occur. In the growing field E = kap·t, kap is the constant rate of growth, and ramp = kap/(Om·Bs) is the average of uₓ over a cyclotron period. In the oscillating field E = Ef·cos(ww·t), Ef is the amplitude, ww the angular drive frequency, and ux the driven velocity along x.
-/

open Real

namespace IonDriftInATimeVarying

/-- In an electric field that grows linearly in time, the velocity with components uₓ = ramp·(1 − cos(Om·t)) and u_y = −kap·t/Bs + ramp·sin(Om·t) satisfies the x component of the equation of motion. -/
theorem growing_field_velocity_satisfies_x_equation (t Om Bs kap ramp : ℝ) (ht : 0 < t) (hOm : 0 < Om) (hBs : 0 < Bs) (hkap : 0 < kap)
    (eramp : ramp = kap / (Om * Bs)) :
    deriv (fun t ↦ kap / (Om * Bs) * (1 - cos (Om * t))) t = Om / Bs * kap * t + Om * ((-kap) * t / Bs + ramp * sin (Om * t)) := by
  subst eramp
  have hder : HasDerivAt (fun t ↦ kap / (Om * Bs) * (1 - cos (Om * t))) _ t :=
    (((hasDerivAt_id' _).const_mul Om).cos.const_sub 1).const_mul (kap / (Om * Bs))
  rw [hder.deriv]
  ring

/-- The same velocity in the linearly growing field also satisfies the y component of the equation of motion, du_y/dt = −Om·uₓ. -/
theorem growing_field_velocity_satisfies_y_equation (t Om Bs kap ramp : ℝ) (ht : 0 < t) (hOm : 0 < Om) (hBs : 0 < Bs) (hkap : 0 < kap)
    (eramp : ramp = kap / (Om * Bs)) :
    deriv (fun t ↦ (-kap) * t / Bs + kap / (Om * Bs) * sin (Om * t)) t = (-Om) * ramp * (1 - cos (Om * t)) := by
  subst eramp
  have hder : HasDerivAt (fun t ↦ (-kap) * t / Bs + kap / (Om * Bs) * sin (Om * t)) _ t :=
    (((hasDerivAt_id' _).const_mul (-kap)).div_const Bs).fun_add (((hasDerivAt_id' _).const_mul Om).sin.const_mul (kap / (Om * Bs)))
  rw [hder.deriv]
  field_simp
  ring

/-- In an oscillating electric field whose frequency differs from the cyclotron frequency, the velocity with components ux = (Om/Bs)·(dE/dt)/(Om² − ww²) and u_y = −(E/Bs)/(1 − ww²/Om²) satisfies the y component of the equation of motion. -/
theorem oscillating_field_velocity_satisfies_y_equation (t ww Om Ef Bs ux : ℝ) (ht : 0 < t) (hww : 0 < ww) (hOm : 0 < Om) (hEf : 0 < Ef)
    (hBs : 0 < Bs) (hne : Om ^ 2 - ww ^ 2 ≠ 0) (hne1 : 1 - ww ^ 2 / Om ^ 2 ≠ 0)
    (eux : ux = Om / Bs * deriv (fun t ↦ Ef * cos (ww * t)) t / (Om ^ 2 - ww ^ 2)) :
    deriv (fun t ↦ (-(Ef * cos (ww * t) / Bs)) / (1 - ww ^ 2 / Om ^ 2)) t = (-Om) * ux := by
  subst eux
  have hder1 : HasDerivAt (fun t ↦ (-(Ef * cos (ww * t) / Bs)) / (1 - ww ^ 2 / Om ^ 2)) _ t :=
    ((((hasDerivAt_id' _).const_mul ww).cos.const_mul Ef).div_const Bs).fun_neg.div_const (1 - ww ^ 2 / Om ^ 2)
  have hder2 : HasDerivAt (fun t ↦ Ef * cos (ww * t)) _ t :=
    ((hasDerivAt_id' _).const_mul ww).cos.const_mul Ef
  rw [hder1.deriv, hder2.deriv]
  field_simp

end IonDriftInATimeVarying
